import Mathlib

/-!
# Energy gaps of f orbitals in cubic fields: general field, octahedron and cube

A cubic (Oₕ) field splits the seven f orbitals of one electron (spin neglected) into a₂ᵤ and the triples t₂ᵤ, t₁ᵤ. Their first-order energies eA, e2, e1, omitting the common spherical shift, are taken as premises:
eA = −(12/33)·p4 + (240/429)·p6,
e2 = −(2/33)·p4 − (180/429)·p6,
e1 = (6/33)·p4 + (100/429)·p6.
Here p4, p6 are the Wybourne field parameters B₄₀, B₆₀. The signed gaps are gD = e2 − eA and gT = e1 − e2.

For equal negative point charges equidistant from the nucleus, aₖ > 0 is one charge's rank-k radial Coulomb integral (an energy), and et is η = a₆/a₄. An octahedron has B₄₀ = (7/2)a₄, B₆₀ = (3/4)a₆; a cube has B₄₀ = −(28/9)a₄, B₆₀ = (16/9)a₆. The theorems containing et insert these values, with energies in units of a₄.
-/

open Real

namespace EnergyGapsOfFOrbitalsIn

/-- For positive B₄₀ and B₆₀, the level energies weighted by their numbers of orbitals balance: 3E(t₂ᵤ) + 3E(t₁ᵤ) = −E(a₂ᵤ). -/
theorem degeneracy_weighted_energies_sum_to_zero (p4 p6 e1 e2 eA : ℝ) (hp4 : 0 < p4) (hp6 : 0 < p6)
    (ee1 : e1 = 6 / 33 * p4 + 100 / 429 * p6) (ee2 : e2 = (-2) / 33 * p4 - 180 / 429 * p6)
    (eeA : eA = (-12) / 33 * p4 + 240 / 429 * p6) :
    3 * e2 + 3 * e1 = -eA := by
  subst eeA ee2 ee1
  ring

/-- For positive B₄₀ and B₆₀, the gap E(t₂ᵤ) − E(a₂ᵤ) equals (10/33)B₄₀ − (420/429)B₆₀. -/
theorem gap_t2u_a2u_from_field_parameters (p4 p6 e2 eA gD : ℝ) (hp4 : 0 < p4) (hp6 : 0 < p6)
    (ee2 : e2 = (-2) / 33 * p4 - 180 / 429 * p6)
    (eeA : eA = (-12) / 33 * p4 + 240 / 429 * p6) (egD : gD = e2 - eA) :
    gD = 10 / 33 * p4 - 420 / 429 * p6 := by
  subst egD eeA ee2
  ring

/-- For positive B₄₀ and B₆₀, the gap E(t₁ᵤ) − E(t₂ᵤ) equals (8/33)B₄₀ + (280/429)B₆₀. -/
theorem gap_t1u_t2u_from_field_parameters (p4 p6 e1 e2 gT : ℝ) (hp4 : 0 < p4) (hp6 : 0 < p6)
    (ee1 : e1 = 6 / 33 * p4 + 100 / 429 * p6) (ee2 : e2 = (-2) / 33 * p4 - 180 / 429 * p6)
    (egT : gT = e1 - e2) :
    gT = 8 / 33 * p4 + 280 / 429 * p6 := by
  subst egT ee2 ee1
  ring

/-- For positive B₄₀ and B₆₀, the two gaps give the rank-4 parameter as B₄₀ = (3/4)(2·gD + 3·gT). -/
theorem rank_four_parameter_from_gaps (p4 p6 e2 eA gD e1 gT : ℝ) (hp4 : 0 < p4) (hp6 : 0 < p6)
    (ee2 : e2 = (-2) / 33 * p4 - 180 / 429 * p6)
    (eeA : eA = (-12) / 33 * p4 + 240 / 429 * p6) (egD : gD = e2 - eA)
    (ee1 : e1 = 6 / 33 * p4 + 100 / 429 * p6) (egT : gT = e1 - e2) :
    3 / 4 * (2 * gD + 3 * gT) = p4 := by
  subst egT ee1 egD eeA ee2
  ring

/-- For positive B₄₀ and B₆₀, the two gaps give the rank-6 parameter as B₆₀ = (39/280)(5·gT − 4·gD). -/
theorem rank_six_parameter_from_gaps (p4 p6 e2 eA gD e1 gT : ℝ) (hp4 : 0 < p4) (hp6 : 0 < p6)
    (ee2 : e2 = (-2) / 33 * p4 - 180 / 429 * p6)
    (eeA : eA = (-12) / 33 * p4 + 240 / 429 * p6) (egD : gD = e2 - eA)
    (ee1 : e1 = 6 / 33 * p4 + 100 / 429 * p6) (egT : gT = e1 - e2) :
    39 / 280 * (5 * gT - 4 * gD) = p6 := by
  subst egT ee1 egD eeA ee2
  ring

/-- With the field parameters of an octahedron of point charges and η > 0, the gap E(t₂ᵤ) − E(a₂ᵤ) is (35/33)(1 − 9η/13) in units of a₄. -/
theorem octahedron_gap_t2u_a2u (et : ℝ) (het : 0 < et) :
    (-2) / 33 * (7 / 2) - 180 / 429 * (3 / 4 * et) - ((-12) / 33 * (7 / 2) + 240 / 429 * (3 / 4 * et)) = 35 / 33 * (1 - 9 / 13 * et) := by
  ring

/-- With the field parameters of an octahedron of point charges and η > 0, the gap E(t₁ᵤ) − E(t₂ᵤ) is (28/33)(1 + 15η/26) in units of a₄. -/
theorem octahedron_gap_t1u_t2u (et : ℝ) (het : 0 < et) :
    6 / 33 * (7 / 2) + 100 / 429 * (3 / 4 * et) - ((-2) / 33 * (7 / 2) - 180 / 429 * (3 / 4 * et)) = 28 / 33 * (1 + 15 / 26 * et) := by
  ring

/-- With the field parameters of a cube of point charges and η > 0, the gap E(t₂ᵤ) − E(a₂ᵤ) is −(280/297)(1 + 24η/13) in units of a₄. -/
theorem cube_gap_t2u_a2u (et : ℝ) (het : 0 < et) :
    (-2) / 33 * ((-28) / 9) - 180 / 429 * (16 / 9 * et) - ((-12) / 33 * ((-28) / 9) + 240 / 429 * (16 / 9 * et)) = (-280) / 297 * (1 + 24 / 13 * et) := by
  ring

/-- With the field parameters of a cube of point charges and η > 0, the gap E(t₁ᵤ) − E(t₂ᵤ) is −(224/297)(1 − 20η/13) in units of a₄. -/
theorem cube_gap_t1u_t2u (et : ℝ) (het : 0 < et) :
    6 / 33 * ((-28) / 9) + 100 / 429 * (16 / 9 * et) - ((-2) / 33 * ((-28) / 9) - 180 / 429 * (16 / 9 * et)) = (-224) / 297 * (1 - 20 / 13 * et) := by
  ring

/-- With the field parameters of a cube of point charges and η > 0, the sum of the two gaps, E(t₁ᵤ) − E(a₂ᵤ), is −(56/33)(1 + 40η/117) in units of a₄. -/
theorem cube_gap_t1u_a2u (et : ℝ) (het : 0 < et) :
    (-2) / 33 * ((-28) / 9) - 180 / 429 * (16 / 9 * et) - ((-12) / 33 * ((-28) / 9) + 240 / 429 * (16 / 9 * et)) + (6 / 33 * ((-28) / 9) + 100 / 429 * (16 / 9 * et) - ((-2) / 33 * ((-28) / 9) - 180 / 429 * (16 / 9 * et))) = (-56) / 33 * (1 + 40 / 117 * et) := by
  ring

end EnergyGapsOfFOrbitalsIn
